import Mathlib

/-!
# Klein step for a spin-0 particle: group velocities and wave numbers

A spin-0 particle obeying the one-dimensional Klein–Gordon equation arrives from the left at a sharp, static step where its potential energy jumps from 0 to V₀ > 0. Its energy E includes the rest energy mc². The wave numbers, k on the left and q on the right, satisfy ħ²c²k² = E² − m²c⁴ and ħ²c²q² = (E − V₀)² − m²c⁴; these dispersion relations are taken as given. In the Klein zone, V₀ > E + mc², the transmitted wave lies on the lower branch, E < V₀.

In the theorems, hb is ħ, cc the speed of light c, ms the mass m, Vs the step height V₀, ks is k, qs is q (real, of either sign), and Es is E. Eup is the upper-branch energy on the left, √(ħ²c²k² + m²c⁴), and Ebr is the lower-branch energy on the right, V₀ − √(ħ²c²q² + m²c⁴).
-/

open Real

namespace KleinStepForASpinParticle

/-- On the branch E = √(ħ²c²k² + m²c⁴) with k > 0, the group velocity (1/ħ) dE/dk equals ħc²k/E. -/
theorem incident_group_velocity (hb cc ms ks Eup : ℝ) (hhb : 0 < hb) (hcc : 0 < cc) (hms : 0 < ms) (hks : 0 < ks)
    (eEup : Eup = √(hb ^ 2 * cc ^ 2 * ks ^ 2 + ms ^ 2 * cc ^ 4)) :
    deriv (fun ks ↦ √(hb ^ 2 * cc ^ 2 * ks ^ 2 + ms ^ 2 * cc ^ 4)) ks / hb = hb * cc ^ 2 * ks / Eup := by
  subst eEup
  have hder : HasDerivAt (fun ks ↦ √(hb ^ 2 * cc ^ 2 * ks ^ 2 + ms ^ 2 * cc ^ 4)) _ ks :=
    ((((hasDerivAt_id' _).fun_pow 2).const_mul (hb ^ 2 * cc ^ 2)).add_const (ms ^ 2 * cc ^ 4)).sqrt (by positivity)
  rw [hder.deriv]
  field_simp
  ring

/-- On the lower branch E = V₀ − √(ħ²c²q² + m²c⁴) to the right of the step, the group velocity (1/ħ) dE/dq equals ħc²q/(E − V₀). -/
theorem transmitted_group_velocity_on_lower_branch (qs hb cc ms Vs Ebr : ℝ) (hhb : 0 < hb) (hcc : 0 < cc) (hms : 0 < ms) (hVs : 0 < Vs)
    (hne : Ebr - Vs ≠ 0) (eEbr : Ebr = Vs - √(hb ^ 2 * cc ^ 2 * qs ^ 2 + ms ^ 2 * cc ^ 4)) :
    deriv (fun qs ↦ Vs - √(hb ^ 2 * cc ^ 2 * qs ^ 2 + ms ^ 2 * cc ^ 4)) qs / hb = hb * cc ^ 2 * qs / (Ebr - Vs) := by
  subst eEbr
  have hder : HasDerivAt (fun qs ↦ Vs - √(hb ^ 2 * cc ^ 2 * qs ^ 2 + ms ^ 2 * cc ^ 4)) _ qs :=
    (((((hasDerivAt_id' _).fun_pow 2).const_mul (hb ^ 2 * cc ^ 2)).add_const (ms ^ 2 * cc ^ 4)).sqrt (by positivity)).const_sub Vs
  rw [hder.deriv]
  field_simp
  ring

/-- The expressions E² − m²c⁴ and (E − V₀)² − m²c⁴, which the dispersion relations give for ħ²c²k² and ħ²c²q², differ by V₀(2E − V₀), the first minus the second. -/
theorem difference_of_dispersion_relations_across_step (cc ms Vs Es : ℝ) (hcc : 0 < cc) (hms : 0 < ms) (hVs : 0 < Vs) (hEs : 0 < Es) :
    Es ^ 2 - ms ^ 2 * cc ^ 4 - ((Es - Vs) ^ 2 - ms ^ 2 * cc ^ 4) = Vs * (2 * Es - Vs) := by
  ring

end KleinStepForASpinParticle
